import Mathlib

/-!
# Specific-heat jump of a two-fluid superconductor at zero pressure

A two-fluid superconductor has electronic free energy density −Wx − ½γT²(1−x)^a, with condensed fraction x and 0<a<1. At volume strain z, W ∝ 1+wq·z and γ ∝ 1+gq·z; the transition temperature obeys Tc² ∝ W/γ. A free sample at zero pressure becomes superconducting at temperature Tq. There, Gq = d(ln Tc)/dz, Kq·Tq is the heat-capacity jump ΔCᵥ at fixed volume, bnq and bsq are the normal and superconducting volume expansion coefficients, and Bq is the normal bulk modulus. Further, lq = Gq·bnq·Tq, kq = Kq·Gq²·Tq²/Bq and th = T−Tq. The symbol slope is the temperature derivative of the extra strain caused by the condensate; its expression, from minimising the free energy, is a hypothesis. Also taken as given are the superconducting bulk modulus Bq(1−kq) and the constant-pressure jump ΔCₚ = Kq·Tq(1−lq)²/(1−kq). Kq, Gq, Tq, kq and lq are assumed positive, with kq ≠ 1.
-/

open Real

namespace SpecificHeatJumpOfATwo

/-- For positive z, wq and gq, the derivative with respect to the strain z of ½ ln[(1 + wq·z)/(1 + gq·z)], which is ln Tc up to a constant, equals ½[wq/(1 + wq·z) − gq/(1 + gq·z)]. -/
theorem log_transition_temperature_strain_derivative (z wq gq : ℝ) (hz : 0 < z) (hwq : 0 < wq) (hgq : 0 < gq) :
    deriv (fun z ↦ log ((1 + wq * z) / (1 + gq * z)) / 2) z = (wq / (1 + wq * z) - gq / (1 + gq * z)) / 2 := by
  have hder : HasDerivAt (fun z ↦ log ((1 + wq * z) / (1 + gq * z)) / 2) _ z :=
    (((((hasDerivAt_id' _).const_mul wq).const_add 1).fun_div (((hasDerivAt_id' _).const_mul gq).const_add 1) (by positivity)).log (by positivity)).div_const 2
  rw [hder.deriv]
  field_simp

/-- With the extra strain equal to slope·th, the first-order distance Tc − T of the sample from its own transition temperature, Gq·Tq·slope·th − (1 − lq)·th, equals −(1 − lq)·th/(1 − kq). -/
theorem distance_from_strained_transition_temperature (th Kq Gq Tq kq lq Bq slope : ℝ) (hKq : 0 < Kq) (hGq : 0 < Gq) (hTq : 0 < Tq)
    (hkq : 0 < kq) (hlq : 0 < lq) (hne : Bq * (1 - kq) ≠ 0) (hne1 : 1 - kq ≠ 0)
    (eBq : Bq = Kq * Gq ^ 2 * Tq ^ 2 / kq)
    (eslope : slope = (-Kq) * Gq * Tq * (1 - lq) / (Bq * (1 - kq))) :
    Gq * Tq * slope * th - (1 - lq) * th = (-(1 - lq)) * th / (1 - kq) := by
  subst eslope eBq
  field_simp
  ring

/-- The expansion coefficient just below the transition, bsq = bnq + slope, equals (lq − kq)/[(1 − kq)·Gq·Tq]. -/
theorem superconducting_expansion_coefficient (Kq Gq Tq kq lq bnq Bq slope bsq : ℝ) (hKq : 0 < Kq) (hGq : 0 < Gq) (hTq : 0 < Tq)
    (hkq : 0 < kq) (hlq : 0 < lq) (hne : Bq * (1 - kq) ≠ 0) (hne1 : (1 - kq) * Gq * Tq ≠ 0)
    (ebnq : bnq = lq / (Gq * Tq)) (eBq : Bq = Kq * Gq ^ 2 * Tq ^ 2 / kq)
    (eslope : slope = (-Kq) * Gq * Tq * (1 - lq) / (Bq * (1 - kq)))
    (ebsq : bsq = bnq + slope) :
    bsq = (lq - kq) / ((1 - kq) * Gq * Tq) := by
  subst ebsq eslope eBq ebnq
  grind

/-- The product of temperature, bulk modulus and squared expansion coefficient, which gives Cₚ − Cᵥ in each phase, changes by Kq·Tq·(kq − 2·lq + lq²)/(1 − kq) from the normal to the superconducting phase. -/
theorem jump_in_cp_minus_cv (Kq Gq Tq kq lq Bq bnq slope bsq : ℝ) (hKq : 0 < Kq) (hGq : 0 < Gq) (hTq : 0 < Tq)
    (hkq : 0 < kq) (hlq : 0 < lq) (hne : Bq * (1 - kq) ≠ 0) (hne1 : 1 - kq ≠ 0)
    (eBq : Bq = Kq * Gq ^ 2 * Tq ^ 2 / kq) (ebnq : bnq = lq / (Gq * Tq))
    (eslope : slope = (-Kq) * Gq * Tq * (1 - lq) / (Bq * (1 - kq)))
    (ebsq : bsq = bnq + slope) :
    Tq * (Bq * (1 - kq) * bsq ^ 2 - Bq * bnq ^ 2) = Kq * Tq * (kq - 2 * lq + lq ^ 2) / (1 - kq) := by
  subst ebsq eslope ebnq eBq
  field_simp
  ring

/-- The superconducting-minus-normal difference of the product of temperature, bulk modulus and squared expansion coefficient equals Kq·Tq·[(1 − lq)²/(1 − kq) − 1], which is the given ΔCₚ minus ΔCᵥ. -/
theorem jump_in_cp_minus_cv_matches_heat_capacity_jumps (Kq Gq Tq kq lq Bq bnq slope bsq : ℝ) (hKq : 0 < Kq) (hGq : 0 < Gq) (hTq : 0 < Tq)
    (hkq : 0 < kq) (hlq : 0 < lq) (hne : Bq * (1 - kq) ≠ 0) (hne1 : 1 - kq ≠ 0)
    (eBq : Bq = Kq * Gq ^ 2 * Tq ^ 2 / kq) (ebnq : bnq = lq / (Gq * Tq))
    (eslope : slope = (-Kq) * Gq * Tq * (1 - lq) / (Bq * (1 - kq)))
    (ebsq : bsq = bnq + slope) :
    Tq * (Bq * (1 - kq) * bsq ^ 2 - Bq * bnq ^ 2) = Kq * Tq * ((1 - lq) ^ 2 / (1 - kq) - 1) := by
  subst ebsq eslope ebnq eBq
  field_simp
  ring

/-- For lq ≠ 1, Ehrenfest's expression Tq·slope/ΔCₚ for the pressure derivative of the transition temperature, where slope is the jump in the expansion coefficient, equals −Gq·Tq/[Bq·(1 − lq)]. -/
theorem ehrenfest_ratio_closed_form (Kq Gq Tq kq lq Bq slope : ℝ) (hKq : 0 < Kq) (hGq : 0 < Gq) (hTq : 0 < Tq) (hkq : 0 < kq)
    (hlq : 0 < lq) (hne : Bq * (1 - kq) ≠ 0) (hne1 : Kq * Tq * (1 - lq) ^ 2 / (1 - kq) ≠ 0)
    (hne2 : 1 - kq ≠ 0) (hne3 : Bq * (1 - lq) ≠ 0) (eBq : Bq = Kq * Gq ^ 2 * Tq ^ 2 / kq)
    (eslope : slope = (-Kq) * Gq * Tq * (1 - lq) / (Bq * (1 - kq))) :
    Tq * slope / (Kq * Tq * (1 - lq) ^ 2 / (1 - kq)) = (-Gq) * Tq / (Bq * (1 - lq)) := by
  subst eslope eBq
  field_simp

end SpecificHeatJumpOfATwo
